import Mathlib

/-!
# Interface carbon in wet oxidation of SiC: a capture and clearing model and its sensitivities

Wet oxidation of SiC releases one carbon atom per SiO₂ unit. In the model, each atom is captured at the initially clean interface with constant probability P, and captured atoms are removed with probability dx/L as the oxide grows by dx. Here x is the oxide thickness, L the constant clearing length and Nn the number density of SiO₂ units. The interface carbon per area is n(x) = n∞(1 − exp(−x/L)), with plateau n∞ = P·Nn·L.

Two oxides of thicknesses X₁ and 2X₁, with carbon readings a and b respectively, give w = b/a − 1 = exp(−X₁/L) and n∞ = a²/(2a − b). With t = X₁/L, the factor A = (1 + exp t)/t converts a small relative shift of b/a into the relative shift of the inferred L. In the last theorem, a denotes the plateau n∞ instead.
-/

open Real

namespace InterfaceCarbonInWetOxidationOf

/-- The interface carbon n(x) = P·Nn·L·(1 − exp(−x/L)) satisfies dn/dx = P·Nn − n/L, capture minus clearing. -/
theorem interface_carbon_satisfies_rate_equation (x L P Nn : ℝ) (hx : 0 < x) (hL : 0 < L) (hP : 0 < P) (hNn : 0 < Nn) :
    deriv (fun x ↦ P * Nn * L * (1 - exp ((-x) / L))) x = P * Nn - P * Nn * L * (1 - exp ((-x) / L)) / L := by
  have hder : HasDerivAt (fun x ↦ P * Nn * L * (1 - exp ((-x) / L))) _ x :=
    (((hasDerivAt_id' _).fun_neg.div_const L).exp.const_sub 1).const_mul (P * Nn * L)
  rw [hder.deriv]
  field_simp
  ring

/-- At fixed reading a, the inferred plateau n∞ = a²/(2a − b) has the logarithmic sensitivity b·∂(ln n∞)/∂b = (1 + w)/(1 − w) at b = a(1 + w), for w > 0 and w ≠ 1. -/
theorem plateau_sensitivity_to_thicker_oxide_reading (a w : ℝ) (ha : 0 < a) (hw : 0 < w) (hne : 2 * a - a * (1 + w) ≠ 0) (hne1 : 1 - w ≠ 0) :
    a * (1 + w) * deriv (fun b ↦ log (a ^ 2 / (2 * a - b))) (a * (1 + w)) = (1 + w) / (1 - w) := by
  have hder : HasDerivAt (fun b ↦ log (a ^ 2 / (2 * a - b))) _ (a * (1 + w)) :=
    ((hasDerivAt_const _ (a ^ 2)).fun_div ((hasDerivAt_id' _).const_sub (2 * a)) (by positivity)).log (by positivity)
  rw [hder.deriv]
  grind

/-- For t > 0, the error factor A = (1 + exp t)/t of the clearing length has the derivative dA/dt = ((t − 1)·exp t − 1)/t². -/
theorem derivative_of_clearing_length_error_factor (t : ℝ) (ht : 0 < t) :
    deriv (fun t ↦ (1 + exp t) / t) t = ((t - 1) * exp t - 1) / t ^ 2 := by
  have hder : HasDerivAt (fun t ↦ (1 + exp t) / t) _ t :=
    ((hasDerivAt_id' _).exp.const_add 1).fun_div (hasDerivAt_id' _) (by positivity)
  rw [hder.deriv]
  ring

/-- At fixed plateau a and oxide thickness x, the interface carbon n = a(1 − exp(−x/L)) satisfies L·∂n/∂L = −a·(x/L)·exp(−x/L). -/
theorem interface_carbon_sensitivity_to_clearing_length (x L a : ℝ) (hx : 0 < x) (hL : 0 < L) (ha : 0 < a) :
    L * deriv (fun L ↦ a * (1 - exp ((-x) / L))) L = (-a) * (x / L) * exp ((-x) / L) := by
  have hder : HasDerivAt (fun L ↦ a * (1 - exp ((-x) / L))) _ L :=
    (((hasDerivAt_const _ (-x)).fun_div (hasDerivAt_id' _) (by positivity)).exp.const_sub 1).const_mul a
  rw [hder.deriv]
  field_simp
  ring

end InterfaceCarbonInWetOxidationOf
